import Mathlib

/-!
# Body factor of a gate stack with a negative-capacitance layer

A gate stack consists of a metal, a linear ferroelectric layer with negative capacitance C_FE, a dielectric buffer and a p-type semiconductor. No charge sits at the interfaces or inside the two insulators, and no current crosses them. All capacitances are per unit area. Cox is the capacitance of the buffer and Cs the differential capacitance of the semiconductor, dQ/dψ, with Q the gate charge per area and ψ the surface potential. Cone is the value of this semiconductor capacitance at a chosen bias point, and Cmax is its largest value in the bias range considered. With V_G the gate voltage, the body factor is m = dV_G/dψ = 1 + Cs (1/Cox − 1/|C_FE|). It is below one for |C_FE| < Cox and positive for |C_FE| > 1/(1/Cox + 1/Cs).
-/

open Real

namespace BodyFactorOfAGateStack

/-- The buffer capacitance exceeds the series capacitance of buffer and semiconductor by Cox²/(Cox + Cs). This is the width of the window for |C_FE| in which the body factor lies between zero and one. -/
theorem width_of_ferroelectric_capacitance_window (Cs Cox : ℝ) (hCs : 0 < Cs) (hCox : 0 < Cox) :
    Cox - 1 / (1 / Cox + 1 / Cs) = Cox ^ 2 / (Cox + Cs) := by
  field_simp
  ring

/-- If |C_FE| equals the series capacitance of Cox and Cmax, the body factor at the semiconductor capacitance Cone is 1 − Cone/Cmax. -/
theorem body_factor_at_stability_limit (Cox Cone Cmax : ℝ) (hCox : 0 < Cox) (hCone : 0 < Cone) (hCmax : 0 < Cmax) :
    1 + Cone * (1 / Cox - 1 / (1 / (1 / Cox + 1 / Cmax))) = 1 - Cone / Cmax := by
  field_simp
  ring

end BodyFactorOfAGateStack
